import Mathlib

/-!
# Decay of a monolayer island in a phase-field model: step velocity, kinetic length and matched relaxation time

A circular monolayer island of radius rad decays by adatom diffusion (diffusivity D; no step-crossing barrier, deposition or desorption). Its step is a phase-field profile with width W, relaxation time tau and coupling λ = a1·W/d, where d is the capillary length; W, d ≪ rad. The numbers a1 = 5√2/8 and KK = 47/75 come from integrals over the static profile.

The quasi-static adatom excess per site over straight-step equilibrium is us·log(ro/r)/log(ro/rad) at distance r from the centre. It equals us when continued to the step and vanishes at the reservoir radius ro. Atom conservation makes the step velocity vv (time derivative of rad) equal D times this field's radial derivative at rad.

Taken as given is us = d/rad + β·vv, with kinetic coefficient β = a1·(tau/(λ·W) − KK·W/D). The kinetic length is ll = D·β; β = 0 means local equilibrium.
-/

open Real

namespace DecayOfAMonolayerIslandIn

/-- D times the radial derivative of the logarithmic adatom field, evaluated at the step r = rad, equals −D·us/(rad·log(ro/rad)). -/
theorem diffusivity_times_adatom_gradient_at_step (D us rad ro : ℝ) (hD : 0 < D) (hus : 0 < us) (hrad : 0 < rad) (hro : 0 < ro)
    (hne : log (ro / rad) ≠ 0) (hne1 : rad * log (ro / rad) ≠ 0) :
    D * deriv (fun r ↦ us * log (ro / r) / log (ro / rad)) rad = (-D) * us / (rad * log (ro / rad)) := by
  have hder : HasDerivAt (fun r ↦ us * log (ro / r) / log (ro / rad)) _ rad :=
    ((((hasDerivAt_const _ ro).fun_div (hasDerivAt_id' _) (by positivity)).log (by positivity)).const_mul us).div_const (log (ro / rad))
  rw [hder.deriv]
  field_simp
  ring

/-- For a positive kinetic length ll, the velocity vv = −D·d/(rad·(rad·log(ro/rad) + ll)) satisfies the conservation relation vv = −D·us/(rad·log(ro/rad)) with the step value us = d/rad + (ll/D)·vv. -/
theorem step_velocity_satisfies_atom_conservation (D rad ro d ll vv : ℝ) (hD : 0 < D) (hrad : 0 < rad) (hro : 0 < ro) (hd : 0 < d)
    (hll : 0 < ll) (hne : rad * (rad * log (ro / rad) + ll) ≠ 0)
    (hne1 : rad * log (ro / rad) ≠ 0)
    (evv : vv = (-D) * d / (rad * (rad * log (ro / rad) + ll))) :
    vv = (-D) * (d / rad + ll / D * vv) / (rad * log (ro / rad)) := by
  subst evv
  grind

/-- With the coupling λ = a1·W/d, the kinetic length D·a1·(tau/(λ·W) − KK·W/D) equals tau·D·d/W² − a1·KK·W. -/
theorem kinetic_length_in_terms_of_capillary_length (W D tau d KK a1 : ℝ) (hW : 0 < W) (hD : 0 < D) (htau : 0 < tau) (hd : 0 < d)
    (eKK : KK = 47 / 75) (ea1 : a1 = 5 * √2 / 8) :
    D * a1 * (tau / (a1 * W / d * W) - KK * W / D) = tau * D * d / W ^ 2 - a1 * KK * W := by
  subst ea1 eKK
  field_simp

/-- With the coupling λ = a1·W/d, the expression KK·λ·W²/D for the relaxation time matched to local equilibrium equals a1·KK·W³/(D·d). -/
theorem matched_relaxation_time_in_terms_of_capillary_length (W D d KK a1 : ℝ) (hW : 0 < W) (hD : 0 < D) (hd : 0 < d) (eKK : KK = 47 / 75)
    (ea1 : a1 = 5 * √2 / 8) :
    KK * (a1 * W / d) * W ^ 2 / D = a1 * KK * W ^ 3 / (D * d) := by
  subst ea1 eKK
  ring

end DecayOfAMonolayerIslandIn
